import Mathlib

/-!
# Pull-in of an electrostatic plate on a stretching-stiffened spring

A rigid plate of area A is drawn by a constant voltage across a vacuum gap g towards a fixed electrode. The field is uniform, without fringing. At displacement x from rest towards the electrode, the supports pull back with the force k x + k3 x³. eps is the vacuum permittivity. P is g − x times the second derivative of the total potential energy with respect to x, taken at equilibrium.

In scaled form, u = x/g and q = k3 g²/k. K is the value of q for which pull-in occurs at u.

The plate hangs on flexures of length L, each clamped to an anchor and with zero slope at both ends. At distance s from the anchor, a flexure has the deflection of a beam without axial force, which reaches x at the plate.
-/

open Real

namespace PullInOfAnElectrostaticPlate

/-- The squared voltage that holds the plate in equilibrium at x has the derivative 2(g − x)P/(eps A) with respect to x. -/
theorem deriv_sq_equilibrium_voltage (k k3 g x A eps P : ℝ) (hk : 0 < k) (hk3 : 0 < k3) (hg : 0 < g) (hx : 0 < x) (hA : 0 < A)
    (heps : 0 < eps) (eP : P = k * (g - 3 * x) + k3 * x ^ 2 * (3 * g - 5 * x)) :
    deriv (fun x ↦ 2 * (g - x) ^ 2 * (k * x + k3 * x ^ 3) / (eps * A)) x = 2 * (g - x) * P / (eps * A) := by
  subst eP
  have hder : HasDerivAt (fun x ↦ 2 * (g - x) ^ 2 * (k * x + k3 * x ^ 3) / (eps * A)) _ x :=
    (((((hasDerivAt_id' _).const_sub g).fun_pow 2).const_mul 2).fun_mul (((hasDerivAt_id' _).const_mul k).fun_add (((hasDerivAt_id' _).fun_pow 3).const_mul k3))).div_const (eps * A)
  rw [hder.deriv]
  ring

/-- The scaled stability polynomial P/(k g), written in u and q, equals u²(3 − 5u) times the difference q − K. -/
theorem scaled_stability_polynomial_factored (u q K : ℝ) (hu : 0 < u) (hq : 0 < q) (hne : u ^ 2 * (3 - 5 * u) ≠ 0)
    (eK : K = (3 * u - 1) / (u ^ 2 * (3 - 5 * u))) :
    1 - 3 * u + q * u ^ 2 * (3 - 5 * u) = u ^ 2 * (3 - 5 * u) * (q - K) := by
  subst eK
  grind

/-- For q = K, the squared equilibrium voltage at u, in units of k g³/(eps A), equals 4u(1 − u)³/(3 − 5u). -/
theorem scaled_sq_pull_in_voltage (u K : ℝ) (hu : 0 < u) (hne : u ^ 2 * (3 - 5 * u) ≠ 0) (hne1 : 3 - 5 * u ≠ 0)
    (eK : K = (3 * u - 1) / (u ^ 2 * (3 - 5 * u))) :
    2 * (1 - u) ^ 2 * u * (1 + K * u ^ 2) = 4 * u * (1 - u) ^ 3 / (3 - 5 * u) := by
  subst eK
  grind

/-- The slope of a flexure at the middle of its length is 3x/(2L). -/
theorem flexure_slope_at_midpoint (x L : ℝ) (hx : 0 < x) (hL : 0 < L) :
    deriv (fun s ↦ x * (3 * (s / L) ^ 2 - 2 * (s / L) ^ 3)) (L / 2) = 3 * x / (2 * L) := by
  have hder : HasDerivAt (fun s ↦ x * (3 * (s / L) ^ 2 - 2 * (s / L) ^ 3)) _ (L / 2) :=
    (((((hasDerivAt_id' _).div_const L).fun_pow 2).const_mul 3).fun_sub ((((hasDerivAt_id' _).div_const L).fun_pow 3).const_mul 2)).const_mul x
  rw [hder.deriv]
  field_simp
  ring

end PullInOfAnElectrostaticPlate
